import Mathlib

/-!
# Harmonic count and amplitude of a truncated sawtooth drive from its two extreme slopes

A plasma electrode has the voltage V(t) = V_b + V₀·Σ sin(kωt)/k, summed over k = 1,…,N, with constant bias V_b. With A = ωV₀, the steepest rise is N·A and the steepest fall has magnitude m_N·A.

In the theorems, n is the harmonic count N, treated as real, and w is the factor m_N. The measured steepest rise is a, the measured magnitude of the steepest fall is b, and p and q are the respective standard errors, taken as independent. The least-squares estimate of A is yh = (n·a/p² + w·b/q²)/S, where S = n²/p² + w²/q².

Dropping a term of order 1/N gives m_N ≈ g·n + (1+g)/2, where g ≈ 0.2172 is the maximum of |sin z|/z on [π, 2π]. The rise-to-fall slope ratio N/m_N is then approximated by R(n) = n/(g·n + (1+g)/2).
-/

open Real

namespace HarmonicCountAndAmplitudeOfA

/-- At the fitted amplitude yh, the sum χ² of the squared residuals of the two slopes, each divided by its variance, equals (w·a − n·b)²/(w²p² + n²q²). -/
theorem chi_squared_at_fitted_amplitude (a b p q n w yh : ℝ) (ha : 0 < a) (hb : 0 < b) (hp : 0 < p) (hq : 0 < q) (hn : 0 < n)
    (hw : 0 < w)
    (eyh : yh = (n * a / p ^ 2 + w * b / q ^ 2) / (n ^ 2 / p ^ 2 + w ^ 2 / q ^ 2)) :
    (a - n * yh) ^ 2 / p ^ 2 + (b - w * yh) ^ 2 / q ^ 2 = (w * a - n * b) ^ 2 / (w ^ 2 * p ^ 2 + n ^ 2 * q ^ 2) := by
  subst eyh
  field_simp
  ring

/-- For fixed n and w, the squared derivatives of the fitted amplitude with respect to a and b, weighted by the variances p² and q², add up to 1/S. This is the variance of the estimate of A = ωV₀ given by propagation of independent errors. -/
theorem propagated_variance_of_fitted_amplitude (a b p q n w : ℝ) (ha : 0 < a) (hb : 0 < b) (hp : 0 < p) (hq : 0 < q) (hn : 0 < n)
    (hw : 0 < w) :
    (deriv (fun a ↦ (n * a / p ^ 2 + w * b / q ^ 2) / (n ^ 2 / p ^ 2 + w ^ 2 / q ^ 2)) a) ^ 2 * p ^ 2 + (deriv (fun b ↦ (n * a / p ^ 2 + w * b / q ^ 2) / (n ^ 2 / p ^ 2 + w ^ 2 / q ^ 2)) b) ^ 2 * q ^ 2 = 1 / (n ^ 2 / p ^ 2 + w ^ 2 / q ^ 2) := by
  have hder1 : HasDerivAt (fun a ↦ (n * a / p ^ 2 + w * b / q ^ 2) / (n ^ 2 / p ^ 2 + w ^ 2 / q ^ 2)) _ a :=
    ((((hasDerivAt_id' _).const_mul n).div_const (p ^ 2)).add_const (w * b / q ^ 2)).div_const (n ^ 2 / p ^ 2 + w ^ 2 / q ^ 2)
  have hder2 : HasDerivAt (fun b ↦ (n * a / p ^ 2 + w * b / q ^ 2) / (n ^ 2 / p ^ 2 + w ^ 2 / q ^ 2)) _ b :=
    ((((hasDerivAt_id' _).const_mul w).div_const (q ^ 2)).const_add (n * a / p ^ 2)).div_const (n ^ 2 / p ^ 2 + w ^ 2 / q ^ 2)
  rw [hder1.deriv, hder2.deriv]
  field_simp

/-- For positive n and g, and where dR/dn is nonzero, the approximate slope ratio satisfies 1/(dR/dn) = 2(g·n + (1+g)/2)²/(1+g). This is the factor that converts a small error in the ratio into an error in the harmonic count. -/
theorem reciprocal_derivative_of_approximate_slope_ratio (n g : ℝ) (hn : 0 < n) (hg : 0 < g)
    (hne : deriv (fun n ↦ n / (g * n + (1 + g) / 2)) n ≠ 0) :
    1 / deriv (fun n ↦ n / (g * n + (1 + g) / 2)) n = 2 * (g * n + (1 + g) / 2) ^ 2 / (1 + g) := by
  have hder : HasDerivAt (fun n ↦ n / (g * n + (1 + g) / 2)) _ n :=
    (hasDerivAt_id' _).fun_div (((hasDerivAt_id' _).const_mul g).add_const ((1 + g) / 2)) (by positivity)
  rw [hder.deriv]
  grind

end HarmonicCountAndAmplitudeOfA
